import Mathlib

/-!
# Bridge fraction and loop weight in a strongly segregated triblock lamella

In an incompressible lamellar melt of symmetric ABA triblocks with Gaussian stretching, each middle block is a loop, returning to its own interface, or a bridge, crossing the B layer. Depth x is measured from an interface in units of the layer's half-width; the contour variable s runs from 0 to 2. Loops reach at most the depth Hf. A bridge follows x = Rf·sin(πs/2), with amplitude Rf, up to Hf and then crosses the central zone at constant rate. The angle psi is defined by Hf = Rf·cos(psi), physically with 0 < psi ≤ π/2. Reaching the midplane at s = 1 requires Rf = 1/(cos(psi) + psi·sin(psi)). Bridges alone fill the central zone, which fixes the bridge fraction qf = (π/2)·Rf·sin(psi). Filling the remaining volume requires the total loop weight Hf − Rf·sin(psi)·(π/2 − psi). These expressions are taken as given.
-/

open Real

namespace BridgeFractionAndLoopWeightIn

/-- For psi > 0 with cos(psi) + psi·sin(psi) ≠ 0, the derivative of the bridge fraction (π/2)·sin(psi)/(cos(psi) + psi·sin(psi)) with respect to psi equals (π/2)·Hf², where Hf is the greatest depth reached by loops. -/
theorem deriv_bridge_fraction_eq_half_pi_mul_loop_reach_sq (psi Rf Hf : ℝ) (hpsi : 0 < psi) (hne : cos psi + psi * sin psi ≠ 0)
    (eRf : Rf = 1 / (cos psi + psi * sin psi)) (eHf : Hf = Rf * cos psi) :
    deriv (fun psi ↦ π / 2 * (1 / (cos psi + psi * sin psi)) * sin psi) psi = π / 2 * Hf ^ 2 := by
  subst eHf eRf
  have hder : HasDerivAt (fun psi ↦ π / 2 * (1 / (cos psi + psi * sin psi)) * sin psi) _ psi :=
    (((hasDerivAt_const _ 1).fun_div ((hasDerivAt_id' _).cos.fun_add ((hasDerivAt_id' _).fun_mul (hasDerivAt_id' _).sin)) hne).const_mul (π / 2)).fun_mul (hasDerivAt_id' _).sin
  rw [hder.deriv]
  field_simp
  ring

/-- For psi > 0 with cos(psi) + psi·sin(psi) ≠ 0, the expression Hf − Rf·sin(psi)·(π/2 − psi) for the total loop weight equals 1 − qf, the fraction of middle blocks that are not bridges. -/
theorem loop_weight_eq_one_sub_bridge_fraction (psi Rf Hf qf : ℝ) (hpsi : 0 < psi) (hne : cos psi + psi * sin psi ≠ 0)
    (eRf : Rf = 1 / (cos psi + psi * sin psi)) (eHf : Hf = Rf * cos psi)
    (eqf : qf = π / 2 * Rf * sin psi) :
    Hf - Rf * sin psi * (π / 2 - psi) = 1 - qf := by
  subst eqf eHf eRf
  field_simp
  ring

end BridgeFractionAndLoopWeightIn
